import Mathlib

/-!
# Charge and clamping threshold of a floating buffer in a nitride transistor

A floating p-type buffer in a nitride transistor is treated as a single conducting node. The constant capacitances CD, CS and CB couple it to the drain, the grounded source and the grounded silicon substrate. The node starts uncharged, and the drain voltage rises from zero to its peak V and returns to zero. The junction from the node to the source blocks while the node potential is below the clamp voltage Vf and holds the node at Vf once it conducts; leakage is neglected. While the node is uncharged, its potential is the drain voltage times CD / (CD + CS + CB). With all terminals at zero, its potential is its free charge divided by CD + CS + CB.
-/

open Real

namespace ChargeAndClampingThresholdOfA

/-- The free charge on the node at potential Vf with the drain at V, divided by the total capacitance, equals Vf minus the capacitively divided peak drain voltage. -/
theorem clamped_charge_div_total_capacitance (CD CS CB V Vf : ℝ) (hCD : 0 < CD) (hCS : 0 < CS) (hCB : 0 < CB) (hV : 0 < V)
    (hVf : 0 < Vf) :
    (CD * (Vf - V) + CS * Vf + CB * Vf) / (CD + CS + CB) = Vf - CD * V / (CD + CS + CB) := by
  field_simp
  ring

/-- If the drain capacitance equals Vf (CS + CB) / (V − Vf), the capacitively divided peak drain voltage equals the clamp voltage Vf. -/
theorem divided_voltage_eq_clamp_at_threshold_drain_capacitance (CS CB V Vf : ℝ) (hCS : 0 < CS) (hCB : 0 < CB) (hV : 0 < V) (hVf : 0 < Vf)
    (hne : Vf * (CS + CB) / (V - Vf) + CS + CB ≠ 0) (hne1 : V - Vf ≠ 0) :
    Vf * (CS + CB) / (V - Vf) * V / (Vf * (CS + CB) / (V - Vf) + CS + CB) = Vf := by
  grind

/-- If the substrate capacitance equals CD (V / Vf − 1) − CS, the capacitively divided peak drain voltage equals the clamp voltage Vf. -/
theorem divided_voltage_eq_clamp_at_threshold_substrate_capacitance (CD CS V Vf : ℝ) (hCD : 0 < CD) (hCS : 0 < CS) (hV : 0 < V) (hVf : 0 < Vf)
    (hne : CD + CS + (CD * (V / Vf - 1) - CS) ≠ 0) :
    CD * V / (CD + CS + (CD * (V / Vf - 1) - CS)) = Vf := by
  grind

end ChargeAndClampingThresholdOfA
